import Mathlib

/-!
# Ambipolar diffusion coefficient of a weakly ionised plasma

A quasi-neutral plasma of electrons and singly charged positive ions, each of density n, diffuses through a neutral gas at rest, with uniform temperatures and no magnetic field. Electric force, pressure gradient and gas friction balance for each species. Along one direction, let g be the component of ∇n (taken positive in the theorems) and E that of the electric field. The ion flux is ui·nE − di·g and the electron flux is −ue·nE − de·g, where ui, ue are the positive ion and electron mobilities and di, de the diffusion coefficients. Zero net current makes the fluxes equal, giving nE = (di − de)·g/(ui + ue).

Further, qq is the elementary charge, fi and fe are mass times momentum-loss frequency for ions and electrons, and thi and the are their thermal energies (Boltzmann's constant times temperature). Then ui = qq/fi, ue = qq/fe, di = thi/fi and de = the/fe.
-/

open Real

namespace AmbipolarDiffusionCoefficientOfAWeakly

/-- With nE = (di − de)·g/(ui + ue) inserted, the ion flux equals −Dₐ·g, where Dₐ = (ui·de + ue·di)/(ui + ue) is the ambipolar diffusion coefficient. -/
theorem ion_flux_in_ambipolar_field (g ui ue di de : ℝ) (hg : 0 < g) (hui : 0 < ui) (hue : 0 < ue) (hdi : 0 < di)
    (hde : 0 < de) :
    ui * (di - de) / (ui + ue) * g - di * g = (-(ui * de + ue * di)) / (ui + ue) * g := by
  field_simp
  ring

/-- With the same nE inserted, the electron flux also equals −Dₐ·g, with the same coefficient Dₐ = (ui·de + ue·di)/(ui + ue). -/
theorem electron_flux_in_ambipolar_field (g ui ue di de : ℝ) (hg : 0 < g) (hui : 0 < ui) (hue : 0 < ue) (hdi : 0 < di)
    (hde : 0 < de) :
    (-ue) * (di - de) / (ui + ue) * g - de * g = (-(ui * de + ue * di)) / (ui + ue) * g := by
  field_simp
  ring

/-- With the mobilities and diffusion coefficients written in terms of charge, friction coefficients and thermal energies, the ambipolar diffusion coefficient equals (the + thi)/(fi + fe), the sum of the thermal energies divided by the sum of the friction coefficients. -/
theorem ambipolar_coefficient_eq_thermal_energy_over_friction (fi fe thi the qq : ℝ) (hfi : 0 < fi) (hfe : 0 < fe) (hthi : 0 < thi) (hthe : 0 < the)
    (hqq : 0 < qq) :
    (qq / fi * (the / fe) + qq / fe * (thi / fi)) / (qq / fi + qq / fe) = (the + thi) / (fi + fe) := by
  field_simp
  ring

end AmbipolarDiffusionCoefficientOfAWeakly
